import Mathlib

/-!
# Image-force barrier and capture plane at a metal–film contact

A carrier of charge q > 0 in a film of permittivity ε is attracted by its image in the metal, while an applied field E > 0 pulls it away from the metal. Its potential energy is U = φ − q²/(16πε·d) − qE·d, where d is the distance from the metal and φ the injection barrier without image-force lowering.

Lengths are measured in r_c = q²/(4πεkT), at temperature T, so x = d/r_c. The symbol s is √f, with the reduced field f = qE·r_c/(kT). The expression 1/(4x) + s²x is then (φ − U)/(kT). The symbol psiS is the function ψ = 1/f + 1/√f − √(1 + 2√f)/f, and psiS/2 is the distance of the capture plane from the metal in units of r_c.
-/

open Real

namespace ImageForceBarrierAndCapturePlane

/-- The potential energy of the carrier has zero slope at the distance r_c/(2s) from the metal. -/
theorem potential_slope_zero_at_inv_two_s (s : ℝ) (hs : 0 < s) :
    deriv (fun x ↦ 1 / (4 * x) + s ^ 2 * x) (1 / (2 * s)) = 0 := by
  have hder : HasDerivAt (fun x ↦ 1 / (4 * x) + s ^ 2 * x) _ (1 / (2 * s)) :=
    ((hasDerivAt_const _ 1).fun_div ((hasDerivAt_id' _).const_mul 4) (by positivity)).fun_add ((hasDerivAt_id' _).const_mul (s ^ 2))
  rw [hder.deriv]
  field_simp
  ring

/-- At the distance r_c/(2s) from the metal, the potential energy lies kT·s below the barrier φ. -/
theorem barrier_lowering_at_stationary_point (s : ℝ) (hs : 0 < s) :
    1 / (4 * (1 / (2 * s))) + s ^ 2 * (1 / (2 * s)) = s := by
  field_simp
  ring

/-- At the distance r_c·psiS/2 from the metal, the potential energy lies kT·(1 + s) below the barrier φ. -/
theorem potential_at_capture_plane (s psiS : ℝ) (hs : 0 < s) (hne : 4 * (psiS / 2) ≠ 0)
    (epsiS : psiS = 1 / s ^ 2 + 1 / s - √(1 + 2 * s) / s ^ 2) :
    1 / (4 * (psiS / 2)) + s ^ 2 * (psiS / 2) = 1 + s := by
  subst epsiS
  grind

/-- At the distance r_c·psiS/2 from the metal, the net field towards the metal, in units of kT/(q·r_c), is 1/psiS² − s². -/
theorem net_field_toward_metal_at_capture_plane (s psiS : ℝ) (hs : 0 < s) (hne : 4 * (psiS / 2) ≠ 0) (hne1 : psiS ^ 2 ≠ 0)
    (epsiS : psiS = 1 / s ^ 2 + 1 / s - √(1 + 2 * s) / s ^ 2) :
    -deriv (fun x ↦ 1 / (4 * x) + s ^ 2 * x) (psiS / 2) = 1 / psiS ^ 2 - s ^ 2 := by
  subst epsiS
  have hder : HasDerivAt (fun x ↦ 1 / (4 * x) + s ^ 2 * x) _ ((1 / s ^ 2 + 1 / s - √(1 + 2 * s) / s ^ 2) / 2) :=
    ((hasDerivAt_const _ 1).fun_div ((hasDerivAt_id' _).const_mul 4) (by positivity)).fun_add ((hasDerivAt_id' _).const_mul (s ^ 2))
  rw [hder.deriv]
  field_simp
  ring

end ImageForceBarrierAndCapturePlane
